import Mathlib

/-!
# Algebraic steps in the Dzyaloshinskii–Larkin solution for one-dimensional fermions

Fermions of Nn flavours in an infinite wire at zero temperature have linear dispersion with Fermi velocity v (ħ = 1) and only forward scattering. Vv is the interaction at momentum transfer q; w is the frequency on the imaginary axis. For right movers, A = iν−vk is the inverse free propagator 1/G₀(p) at p = (k,ν), and d = iw−vq is the same expression at Q = (q,w). Likewise, d1 and d2 belong to two loop legs with momenta q1 and q2. These denominators are physically complex; the theorems take all variables real and positive.

The polarization is Π = −Nn·v·q²/(π(w²+v²q²)), the screened interaction is W = Vv/(1−Vv·Π), and u = v√(1+Nn·Vv/(πv)) is the charge-wave velocity. The interaction parameter Kk is v/u at q = 0. With γ = (u−v)²/(4uv), the equal-time propagator decays as |x|^(−1−α), where α = 2γ/Nn at q = 0.
-/

open Real

namespace AlgebraicStepsInTheDzyaloshinskiiLarkin

/-- The expressions for the three-leg fermion loop in the two orderings of its legs, with the common factor 1/(2π) dropped, are negatives of each other. -/
theorem triangle_loop_orderings_cancel (q1 q2 d1 d2 : ℝ) (hq1 : 0 < q1) (hq2 : 0 < q2) (hd1 : 0 < d1) (hd2 : 0 < d2) :
    q1 / (d1 * d2) - (q1 + q2) / ((d1 + d2) * d2) = -(q2 / (d1 * d2) - (q1 + q2) / ((d1 + d2) * d1)) := by
  field_simp
  ring

/-- The screened interaction Vv/(1 − Vv·Π) equals Vv·(w² + v²q²)/(w² + u²q²), where u² = v²(1 + Nn·Vv/(πv)). -/
theorem screened_interaction_closed_form (w q v Nn Vv : ℝ) (hw : 0 < w) (hq : 0 < q) (hv : 0 < v) (hNn : 0 < Nn) (hVv : 0 < Vv) :
    Vv / (1 + Vv * Nn * v * q ^ 2 / (π * (w ^ 2 + v ^ 2 * q ^ 2))) = Vv * (w ^ 2 + v ^ 2 * q ^ 2) / (w ^ 2 + v ^ 2 * (1 + Nn * Vv / (π * v)) * q ^ 2) := by
  field_simp
  ring

/-- For A ≠ d, the expressions −G₀(p+Q)/A² and G₀(p+Q)/(A·d) have the same sum over Q and −Q, where G₀(p±Q) = 1/(A ± d). Up to the common factor W, they are the first-order integrands of the self-energy diagram G₀ΣG₀ and of Dyson's equation closed by the Ward identity. -/
theorem symmetrized_first_order_integrands_agree (A d : ℝ) (hA : 0 < A) (hd : 0 < d) (hne : A - d ≠ 0) :
    (-(1 / (A + d) + 1 / (A - d))) / A ^ 2 = (1 / (A + d) - 1 / (A - d)) / (A * d) := by
  field_simp
  ring

/-- The coefficient γ = (u − v)²/(4uv) satisfies 1 + γ = (u + v)²/(4uv). -/
theorem one_add_gamma_in_terms_of_velocities (v u : ℝ) (hv : 0 < v) (hu : 0 < u) :
    1 + (u - v) ^ 2 / (4 * u * v) = (u + v) ^ 2 / (4 * u * v) := by
  field_simp
  ring

/-- With charge-wave velocity u = v/Kk, the exponent α = 2γ/Nn equals (Kk + 1/Kk − 2)/(2·Nn). -/
theorem exponent_in_terms_of_interaction_parameter (v Nn Kk : ℝ) (hv : 0 < v) (hNn : 0 < Nn) (hKk : 0 < Kk) :
    2 * (v / Kk - v) ^ 2 / (4 * (v / Kk) * v * Nn) = (Kk + 1 / Kk - 2) / (2 * Nn) := by
  field_simp
  ring

end AlgebraicStepsInTheDzyaloshinskiiLarkin
